import Mathlib

/-!
# Radius and space-charge field of an electron avalanche head

In a laser gas, one seed electron starts an avalanche in a uniform, constant applied field Es. Electrons have mobility mob and characteristic energy Ts, in volts, so their drift speed is mob·Es and their isotropic diffusion coefficient is D = mob·Ts. The coefficient al > 0 is the net growth per unit length, ionisation minus attachment. After a drift distance x, reached at time t = x/(mob·Es), the avalanche head is a Gaussian cloud of exp(al·x) electrons whose radius r is defined by r² = 4Dt. The field of the head is estimated as that of its electrons, lumped at the centre and evaluated at distance r; the ions are left out. Here qs is the elementary charge and es the vacuum permittivity. A streamer is taken to start when the ratio of head field to applied field rises through 1.
-/

open Real

namespace RadiusAndSpaceChargeFieldOf

/-- With D = mob·Ts and t = x/(mob·Es), the squared head radius 4Dt equals 4·Ts·x/Es, independent of the mobility. -/
theorem head_radius_sq_in_terms_of_drift_distance (x Es Ts mob : ℝ) (hx : 0 < x) (hEs : 0 < Es) (hTs : 0 < Ts) (hmob : 0 < mob) :
    4 * (mob * Ts) * (x / (mob * Es)) = 4 * Ts * x / Es := by
  field_simp

/-- The Coulomb field of exp(al·x) electrons at the head radius, where r² = 4·Ts·x/Es, divided by the applied field equals ℓ·exp(al·x)/x, with the length ℓ = qs/(16π·es·Ts). -/
theorem head_field_to_applied_field_ratio (x al Es Ts qs es : ℝ) (hx : 0 < x) (hal : 0 < al) (hEs : 0 < Es) (hTs : 0 < Ts)
    (hqs : 0 < qs) (hes : 0 < es) :
    qs * exp (al * x) / (4 * π * es * (4 * Ts * x / Es) * Es) = qs / (16 * π * es * Ts) * exp (al * x) / x := by
  field_simp
  ring

/-- For x > 0, the factor exp(al·x)/x in the ratio of head field to applied field has derivative exp(al·x)·(al·x − 1)/x² with respect to the drift distance x. -/
theorem deriv_of_field_ratio_distance_factor (x al : ℝ) (hx : 0 < x) (hal : 0 < al) :
    deriv (fun x ↦ exp (al * x) / x) x = exp (al * x) * (al * x - 1) / x ^ 2 := by
  have hder : HasDerivAt (fun x ↦ exp (al * x) / x) _ x :=
    ((hasDerivAt_id' _).const_mul al).exp.fun_div (hasDerivAt_id' _) (by positivity)
  rw [hder.deriv]
  ring

end RadiusAndSpaceChargeFieldOf
